import Mathlib

/-!
# Mobility compensation in a source-feedback pixel

An n-channel drive transistor, with its gate held fixed, charges its own source node for a settling time t while the light-emitting diode is off. The gate is then released, the overdrive is retained, and the diode emits. The transistor is assumed to be saturated, with current k·u²/2, where u is the overdrive (gate-source voltage minus threshold voltage) and k is mobility times gate capacitance per area times channel width over length. C is the constant total capacitance of the source node, and u0 is the overdrive at the start of settling. k0 is the nominal value of k, and d is the relative error, so that the actual value is k0·(1 + d). For different grey levels, w is the initial overdrive at peak white and q is the ratio of the initial overdrive to w.
-/

open Real

namespace MobilityCompensationInASourceFeedback

/-- The overdrive u0/(1 + k·u0·t/(2C)) satisfies the settling equation C·du/dt = −k·u²/2. -/
theorem overdrive_satisfies_settling_equation (k C u0 t u : ℝ) (hk : 0 < k) (hC : 0 < C) (hu0 : 0 < u0) (ht : 0 < t)
    (eu : u = u0 / (1 + k * u0 * t / (2 * C))) :
    C * deriv (fun t ↦ u0 / (1 + k * u0 * t / (2 * C))) t = (-k) * u ^ 2 / 2 := by
  subst eu
  have hder : HasDerivAt (fun t ↦ u0 / (1 + k * u0 * t / (2 * C))) _ t :=
    (hasDerivAt_const _ u0).fun_div ((((hasDerivAt_id' _).const_mul (k * u0)).div_const (2 * C)).const_add 1) (by positivity)
  rw [hder.deriv]
  field_simp
  ring

/-- For a positive relative error d in k and the settling time 2C/(k0·u0), the emission current differs from k0·u0²/8 by the relative amount −(d/(2 + d))². -/
theorem current_error_at_nominal_null_time (k0 C u0 d : ℝ) (hk0 : 0 < k0) (hC : 0 < C) (hu0 : 0 < u0) (hd : 0 < d) :
    k0 * (1 + d) * (u0 / (1 + k0 * (1 + d) * u0 * (2 * C / (k0 * u0)) / (2 * C))) ^ 2 / 2 / (k0 * u0 ^ 2 / 8) - 1 = -(d / (2 + d)) ^ 2 := by
  field_simp
  ring

/-- The logarithmic sensitivity of the settled overdrive to k, at fixed u0, C and t, is u/u0 − 1. -/
theorem overdrive_sensitivity_to_k (k C u0 t u : ℝ) (hk : 0 < k) (hC : 0 < C) (hu0 : 0 < u0) (ht : 0 < t)
    (eu : u = u0 / (1 + k * u0 * t / (2 * C))) :
    k * deriv (fun k ↦ log (u0 / (1 + k * u0 * t / (2 * C)))) k = u / u0 - 1 := by
  subst eu
  have hder : HasDerivAt (fun k ↦ log (u0 / (1 + k * u0 * t / (2 * C)))) _ k :=
    ((hasDerivAt_const _ u0).fun_div (((((hasDerivAt_id' _).mul_const u0).mul_const t).div_const (2 * C)).const_add 1) (by positivity)).log (by positivity)
  rw [hder.deriv]
  field_simp
  ring

/-- The settled overdrive has the same logarithmic sensitivity to k as to the settling time t. -/
theorem overdrive_sensitivity_to_k_eq_sensitivity_to_time (k C u0 t : ℝ) (hk : 0 < k) (hC : 0 < C) (hu0 : 0 < u0) (ht : 0 < t) :
    k * deriv (fun k ↦ log (u0 / (1 + k * u0 * t / (2 * C)))) k = t * deriv (fun t ↦ log (u0 / (1 + k * u0 * t / (2 * C)))) t := by
  have hder1 : HasDerivAt (fun k ↦ log (u0 / (1 + k * u0 * t / (2 * C)))) _ k :=
    ((hasDerivAt_const _ u0).fun_div (((((hasDerivAt_id' _).mul_const u0).mul_const t).div_const (2 * C)).const_add 1) (by positivity)).log (by positivity)
  have hder2 : HasDerivAt (fun t ↦ log (u0 / (1 + k * u0 * t / (2 * C)))) _ t :=
    ((hasDerivAt_const _ u0).fun_div ((((hasDerivAt_id' _).const_mul (k * u0)).div_const (2 * C)).const_add 1) (by positivity)).log (by positivity)
  rw [hder1.deriv, hder2.deriv]
  ring

/-- With initial overdrive q·w and the settling time 2C/(k·w), the emission current is 4q²/(1 + q)² times the peak-white current k·w²/8. -/
theorem grey_level_current_ratio_at_peak_white_null_time (k C w q : ℝ) (hk : 0 < k) (hC : 0 < C) (hw : 0 < w) (hq : 0 < q) :
    k * (q * w / (1 + k * (q * w) * (2 * C / (k * w)) / (2 * C))) ^ 2 / 2 / (k * w ^ 2 / 8) = 4 * q ^ 2 / (1 + q) ^ 2 := by
  field_simp
  ring

/-- At the settling time 2C/(k·u0), the logarithmic sensitivity of the emission current to the settling time is −1. -/
theorem current_sensitivity_to_time_at_null (k C u0 : ℝ) (hk : 0 < k) (hC : 0 < C) (hu0 : 0 < u0) :
    2 * C / (k * u0) * deriv (fun t ↦ log (k * (u0 / (1 + k * u0 * t / (2 * C))) ^ 2 / 2)) (2 * C / (k * u0)) = -1 := by
  have hder : HasDerivAt (fun t ↦ log (k * (u0 / (1 + k * u0 * t / (2 * C))) ^ 2 / 2)) _ (2 * C / (k * u0)) :=
    (((((hasDerivAt_const _ u0).fun_div ((((hasDerivAt_id' _).const_mul (k * u0)).div_const (2 * C)).const_add 1) (by positivity)).fun_pow 2).const_mul k).div_const 2).log (by positivity)
  rw [hder.deriv]
  field_simp
  ring

end MobilityCompensationInASourceFeedback
